import Mathlib

/-!
# Thermal resistance of a bond layer with flat voids

Heat flows steadily along z through a bond layer of matrix conductivity k. It contains N dilute, insulating oblate spheroidal voids per unit volume, with in-plane radius a and half-thickness c < a. Let b = √(a² − c²). In oblate spheroidal coordinates (ζ, μ), with z = bζμ, the void surface is ζ = s = c/b. The temperature around a lone void is T₀ − Gbμ[ζ + B f(ζ)], where −G is the distant temperature gradient and f(ζ) = 1 − ζ arccot ζ. No heat crosses the surface, which requires 1 + B f′(s) = 0 of the coefficient B. The symbol ac denotes arccot s = π/2 − arctan s. For penny-shaped voids (c → 0), the effective conductivity k_eff obeys k/k_eff = 1 + x to first order in x = 8Na³/3, the fractional added resistance.
-/

open Real

namespace ThermalResistanceOfABondLayer

/-- For s > 0 and B = 1/(arccot s − s/(1 + s²)), with nonzero denominator, the function f(ζ) = 1 − ζ arccot ζ has derivative −1/B at the void surface ζ = s. This is the condition 1 + B f′(s) = 0 of no heat flux through that surface. -/
theorem deriv_decaying_solution_at_void_surface_eq_neg_inv_coefficient (s ac B : ℝ) (hs : 0 < s) (hne : ac - s / (1 + s ^ 2) ≠ 0) (hne1 : B ≠ 0)
    (eac : ac = π / 2 - arctan s) (eB : B = 1 / (ac - s / (1 + s ^ 2))) :
    deriv (fun s ↦ 1 - s * (π / 2 - arctan s)) s = (-1) / B := by
  subst eB eac
  have hder : HasDerivAt (fun s ↦ 1 - s * (π / 2 - arctan s)) _ s :=
    ((hasDerivAt_id' _).fun_mul ((hasDerivAt_id' _).arctan.const_sub (π / 2))).const_sub 1
  rw [hder.deriv]
  field_simp
  ring

/-- For a fractional added resistance x > 0, the reciprocal of the resistance ratio 1 + x equals 1 − x plus the remainder x²/(1 + x). -/
theorem inverse_resistance_ratio_eq_linear_part_add_remainder (x : ℝ) (hx : 0 < x) :
    1 / (1 + x) = 1 - x + x ^ 2 / (1 + x) := by
  field_simp
  ring

end ThermalResistanceOfABondLayer
